import Mathlib

/-!
# Energy transfer in an elastic ion–atom collision and the shift of the displacement window

An ion of mass m, kinetic energy En and momentum magnitude p = √(2·m·En) strikes a free film atom of mass M at rest, elastically and nonrelativistically. The atom recoils with momentum magnitude P at angle th to the incoming direction. By momentum conservation, the ion's final momentum squared is p² − 2pP·cos th + P². The transfer factor is L = 4mM/(m + M)², and r = √(M/m). All variables, including th, are taken positive; the head-on case is written with cos th replaced by 1.

An atom is displaced when the energy it receives exceeds a threshold: E_s at the surface, a larger E_b in the bulk. Head-on collisions displace surface atoms but not bulk atoms for E_s/L < En < E_b/L. These edges exceed the thresholds by the fraction δ = 1/L − 1.
-/

open Real

namespace EnergyTransferInAnElasticIon

/-- With the ion's final momentum fixed by momentum conservation, 2mM times the change in total kinetic energy equals P·((m + M)P − 2Mp·cos th). -/
theorem kinetic_energy_change_factorizes (m M p P th : ℝ) (hm : 0 < m) (hM : 0 < M) (hp : 0 < p) (hP : 0 < P) (hth : 0 < th) :
    2 * m * M * ((p ^ 2 - 2 * p * P * cos th + P ^ 2) / (2 * m) + P ^ 2 / (2 * M) - p ^ 2 / (2 * m)) = P * ((m + M) * P - 2 * M * p * cos th) := by
  field_simp
  ring

/-- For the recoil momentum P = 2Mp·cos th/(m + M), with the ion's final momentum fixed by momentum conservation, the final kinetic energies of ion and atom add up to the incoming energy p²/(2m). -/
theorem recoil_momentum_satisfies_energy_conservation (m M p th : ℝ) (hm : 0 < m) (hM : 0 < M) (hp : 0 < p) (hth : 0 < th) :
    (p ^ 2 - 2 * p * (2 * M * p * cos th / (m + M)) * cos th + (2 * M * p * cos th / (m + M)) ^ 2) / (2 * m) + (2 * M * p * cos th / (m + M)) ^ 2 / (2 * M) = p ^ 2 / (2 * m) := by
  field_simp
  ring

/-- An atom recoiling with momentum 2Mp·cos th/(m + M), where p = √(2·m·En), has kinetic energy L·En·cos² th. -/
theorem recoil_energy_eq_transfer_factor_mul_energy_mul_cos_sq (m M En th : ℝ) (hm : 0 < m) (hM : 0 < M) (hEn : 0 < En) (hth : 0 < th) :
    (2 * M * √(2 * m * En) * cos th / (m + M)) ^ 2 / (2 * M) = 4 * m * M / (m + M) ^ 2 * En * (cos th) ^ 2 := by
  field_simp
  rw [Real.sq_sqrt (by positivity)]
  ring

/-- One minus the transfer factor L equals the square of (M − m)/(M + m). -/
theorem one_sub_transfer_factor_eq_mass_mismatch_sq (m M : ℝ) (hm : 0 < m) (hM : 0 < M) :
    1 - 4 * m * M / (m + M) ^ 2 = ((M - m) / (M + m)) ^ 2 := by
  field_simp
  ring

/-- An ion that arrives with momentum p = √(2·m·En) and gives up the head-on recoil momentum 2Mp/(m + M) keeps the kinetic energy (1 − L)·En. -/
theorem ion_energy_after_head_on_collision (m M En : ℝ) (hm : 0 < m) (hM : 0 < M) (hEn : 0 < En) :
    (√(2 * m * En) - 2 * M * √(2 * m * En) / (m + M)) ^ 2 / (2 * m) = (1 - 4 * m * M / (m + M) ^ 2) * En := by
  field_simp
  rw [Real.sq_sqrt (by positivity)]
  ring

/-- The fractional shift of the window edges, δ = 1/L − 1, equals (M − m)²/(4mM). -/
theorem fractional_edge_shift_in_terms_of_masses (m M : ℝ) (hm : 0 < m) (hM : 0 < M) :
    (m + M) ^ 2 / (4 * m * M) - 1 = (M - m) ^ 2 / (4 * m * M) := by
  field_simp
  ring

/-- For an atom of mass M = m·r², the fractional shift (M − m)²/(4mM) equals (r − 1)²(r + 1)²/(4r²). -/
theorem fractional_edge_shift_in_terms_of_sqrt_mass_ratio (m r : ℝ) (hm : 0 < m) (hr : 0 < r) :
    (m * r ^ 2 - m) ^ 2 / (4 * m * (m * r ^ 2)) = (r - 1) ^ 2 * (r + 1) ^ 2 / (4 * r ^ 2) := by
  field_simp
  ring

end EnergyTransferInAnElasticIon
